import Mathlib

/-!
# Derivatives of the total tilt and azimuth of a miscut (111) germanium surface

The surface of a germanium layer is tilted slightly away from (111). The tilt is read from the angles between the surface normal and the cube axes of one undistorted first-order twin grain in a cubic, unstrained lattice, with twin-plane normal (−1,1,1). In the parent crystal the surface normal is proportional to r + u·e₁ + v·e₂, where r = (1,1,1)/√3, e₁ = (−2,1,1)/√6 and e₂ = (0,−1,1)/√2. Thus u is the tilt towards the twin-plane normal and v the sideways tilt, both in radians. The angles leave the sign of the sideways tilt open; in the theorems v is its magnitude, and u and v are positive. The total tilt is √(u² + v²) to first order, and its azimuth from e₁ is arctan(v/u). The partial derivatives below enter the propagation of errors in u and v to these two quantities.
-/

open Real

namespace DerivativesOfTheTotalTiltAnd

/-- For positive u and v, the derivative of the total tilt √(u² + v²) with respect to u, at fixed sideways tilt v, is u/√(u² + v²). -/
theorem total_tilt_deriv_wrt_tilt_towards_twin_normal (u v : ℝ) (hu : 0 < u) (hv : 0 < v) :
    deriv (fun u ↦ √(u ^ 2 + v ^ 2)) u = u / √(u ^ 2 + v ^ 2) := by
  have hder : HasDerivAt (fun u ↦ √(u ^ 2 + v ^ 2)) _ u :=
    (((hasDerivAt_id' _).fun_pow 2).add_const (v ^ 2)).sqrt (by positivity)
  rw [hder.deriv]
  ring

/-- For positive u and v, the derivative of the azimuth arctan(v/u) with respect to u, at fixed sideways tilt v, is −v/(u² + v²). -/
theorem azimuth_deriv_wrt_tilt_towards_twin_normal (u v : ℝ) (hu : 0 < u) (hv : 0 < v) :
    deriv (fun u ↦ arctan (v / u)) u = (-v) / (u ^ 2 + v ^ 2) := by
  have hder : HasDerivAt (fun u ↦ arctan (v / u)) _ u :=
    ((hasDerivAt_const _ v).fun_div (hasDerivAt_id' _) (by positivity)).arctan
  rw [hder.deriv]
  field_simp
  ring

/-- For positive u and v, the derivative of the azimuth arctan(v/u) with respect to the sideways tilt v, at fixed u, is u/(u² + v²). -/
theorem azimuth_deriv_wrt_sideways_tilt (u v : ℝ) (hu : 0 < u) (hv : 0 < v) :
    deriv (fun v ↦ arctan (v / u)) v = u / (u ^ 2 + v ^ 2) := by
  have hder : HasDerivAt (fun v ↦ arctan (v / u)) _ v :=
    ((hasDerivAt_id' _).div_const u).arctan
  rw [hder.deriv]
  field_simp

end DerivativesOfTheTotalTiltAnd
